import Mathlib

/-!
# Electron motion and Faraday's law in a plasma skin layer

A uniform plasma fills the half-space x > 0. A radio-frequency electric field along y enters it as a damped wave, with the magnetic field along z. There is no static magnetic field, and the electrons do not flow along x. They respond locally to the electric field and lose momentum in collisions.

Here x is the depth in the plasma, t the time, w the angular frequency and nu the electron collision frequency for momentum transfer. The field amplitude falls as exp(−al·x), and its phase is w·t − be·x. Ey is the electric field divided by its peak value E₀ at the surface. vy is the electron velocity along y divided by e·E₀/m, with e the elementary charge and m the electron mass. The magnetic flux density is likewise divided by E₀.
-/

open Real

namespace ElectronMotionAndFaradaySLaw

/-- The oscillating velocity vy satisfies the electron's equation of motion along y, with the electric force and collisional friction: ∂vy/∂t + nu·vy = −Ey. -/
theorem electron_velocity_satisfies_equation_of_motion (x t w nu al be Ey vy : ℝ) (hx : 0 < x) (ht : 0 < t) (hw : 0 < w) (hnu : 0 < nu)
    (hal : 0 < al) (hbe : 0 < be) (eEy : Ey = exp ((-al) * x) * cos (w * t - be * x))
    (evy : vy = (-exp ((-al) * x)) * (nu * cos (w * t - be * x) + w * sin (w * t - be * x)) / (nu ^ 2 + w ^ 2)) :
    deriv (fun t ↦ (-exp ((-al) * x)) * (nu * cos (w * t - be * x) + w * sin (w * t - be * x)) / (nu ^ 2 + w ^ 2)) t + nu * vy = -Ey := by
  subst evy eEy
  have hder : HasDerivAt (fun t ↦ (-exp ((-al) * x)) * (nu * cos (w * t - be * x) + w * sin (w * t - be * x)) / (nu ^ 2 + w ^ 2)) _ t :=
    ((((((hasDerivAt_id' _).const_mul w).sub_const (be * x)).cos.const_mul nu).fun_add ((((hasDerivAt_id' _).const_mul w).sub_const (be * x)).sin.const_mul w)).const_mul (-exp ((-al) * x))).div_const (nu ^ 2 + w ^ 2)
  rw [hder.deriv]
  field_simp
  ring

/-- The damped electric wave along y and the magnetic flux density along z given here satisfy Faraday's law: the x-derivative of the electric field is minus the time derivative of the flux density. -/
theorem damped_wave_satisfies_faraday_law (x t w al be : ℝ) (hx : 0 < x) (ht : 0 < t) (hw : 0 < w) (hal : 0 < al) (hbe : 0 < be) :
    deriv (fun x ↦ exp ((-al) * x) * cos (w * t - be * x)) x = -deriv (fun t ↦ exp ((-al) * x) * (be * cos (w * t - be * x) + al * sin (w * t - be * x)) / w) t := by
  have hder1 : HasDerivAt (fun x ↦ exp ((-al) * x) * cos (w * t - be * x)) _ x :=
    ((hasDerivAt_id' _).const_mul (-al)).exp.fun_mul (((hasDerivAt_id' _).const_mul be).const_sub (w * t)).cos
  have hder2 : HasDerivAt (fun t ↦ exp ((-al) * x) * (be * cos (w * t - be * x) + al * sin (w * t - be * x)) / w) _ t :=
    ((((((hasDerivAt_id' _).const_mul w).sub_const (be * x)).cos.const_mul be).fun_add ((((hasDerivAt_id' _).const_mul w).sub_const (be * x)).sin.const_mul al)).const_mul (exp ((-al) * x))).div_const w
  rw [hder1.deriv, hder2.deriv]
  field_simp
  ring

end ElectronMotionAndFaradaySLaw
